import Mathlib

/-!
# Electrons in an undoped cylindrical channel with a surrounding gate: steps of the Poisson–Boltzmann solution

A gate surrounds an undoped semiconductor cylinder (radius R, permittivity ε) across a charge-free insulating stack of capacitance C′ per length. Electrons (charge −q) are the channel's only charge and follow Boltzmann statistics at temperature T with one fixed quasi-Fermi level. The potential ψ depends only on the distance r from the axis.

With w = (q/kT)·r·dψ/dr, Poisson's equation reduces to r·dw/dr = w(w+4)/2. The parameter b is w/(w+4) at r = R; physically 0 < b < 1. The electron density is n(r) = n*·b/(1−b·r²/R²)², where n* = 8εkT/(q²R²). The magnitude of the electron charge per length is Q′ = 8πε(kT/q)·b/(1−b).

The constant g is 8πε/C′. Taking ψ = 0 at density n*, the gate potential U obeys qU/kT = ln b − 2·ln(1−b) + g·b/(1−b).
-/

open Real

namespace ElectronsInAnUndopedCylindricalChannel

/-- For w > 0, the function (1/4)·ln(w/(w+4)) has derivative 1/(w(w+4)), the integrand obtained by separating variables in the reduced Poisson equation. -/
theorem antiderivative_for_separated_poisson_equation (w : ℝ) (hw : 0 < w) :
    deriv (fun w ↦ log (w / (w + 4)) / 4) w = 1 / (w * (w + 4)) := by
  have hder : HasDerivAt (fun w ↦ log (w / (w + 4)) / 4) _ w :=
    (((hasDerivAt_id' _).fun_div ((hasDerivAt_id' _).add_const 4) (by positivity)).log (by positivity)).div_const 4
  rw [hder.deriv]
  field_simp
  ring

/-- The derivative of the scaled gate potential qU/kT with respect to b is (1+b)/(b(1−b)) + g/(1−b)². -/
theorem gate_potential_derivative_in_b (b g : ℝ) (hb : 0 < b) (hg : 0 < g) (hne : 1 - b ≠ 0) (hne1 : b * (1 - b) ≠ 0)
    (hne2 : (1 - b) ^ 2 ≠ 0) :
    deriv (fun b ↦ log b - 2 * log (1 - b) + g * b / (1 - b)) b = (1 + b) / (b * (1 - b)) + g / (1 - b) ^ 2 := by
  have hder : HasDerivAt (fun b ↦ log b - 2 * log (1 - b) + g * b / (1 - b)) _ b :=
    (((hasDerivAt_id' _).log (by positivity)).fun_sub ((((hasDerivAt_id' _).const_sub 1).log hne).const_mul 2)).fun_add (((hasDerivAt_id' _).const_mul g).fun_div ((hasDerivAt_id' _).const_sub 1) hne)
  rw [hder.deriv]
  field_simp
  ring

/-- The derivative of qU/kT with respect to b, multiplied by b(1−b), equals 1 + b + g·b/(1−b). Here b(1−b) is db/d(ln Q′), and the last term is the stack voltage Q′/C′ in units of kT/q. -/
theorem gate_potential_response_to_log_charge (b g : ℝ) (hb : 0 < b) (hg : 0 < g) (hne : 1 - b ≠ 0) :
    b * (1 - b) * deriv (fun b ↦ log b - 2 * log (1 - b) + g * b / (1 - b)) b = 1 + b + g * b / (1 - b) := by
  have hder : HasDerivAt (fun b ↦ log b - 2 * log (1 - b) + g * b / (1 - b)) _ b :=
    (((hasDerivAt_id' _).log (by positivity)).fun_sub ((((hasDerivAt_id' _).const_sub 1).log hne).const_mul 2)).fun_add (((hasDerivAt_id' _).const_mul g).fun_div ((hasDerivAt_id' _).const_sub 1) hne)
  rw [hder.deriv]
  field_simp
  ring

/-- In units of n*, the square of the electron density averaged over the cross-section, b/(1−b), equals the axis density b times the surface density b/(1−b)². -/
theorem mean_density_squared_eq_axis_times_surface_density (b : ℝ) (hb : 0 < b) (hne : 1 - b ≠ 0) (hne1 : (1 - b) ^ 2 ≠ 0) :
    (b / (1 - b)) ^ 2 = b * (b / (1 - b) ^ 2) := by
  field_simp

end ElectronsInAnUndopedCylindricalChannel
